import Mathlib

/-!
# Saturation of trapped process gas in a metal film growing under ion bombardment

A metal film with atom density nn grows at net speed vv under a flux Ji of process-gas ions. A fraction aa of the ions is trapped uniformly down to depth LL; within this zone, ions release trapped atoms with cross-section ss. Fresh metal is gas-free. The gas is dilute, does not diffuse, is not retrapped, and is frozen in below LL.

The content (gas atoms per metal atom) is xz at depth z in the zone and xf in the bulk. The exposure uJ (or u) is ss·Ji·LL/vv, phiJ is the retained fraction of implanted gas, and mu is the logarithmic slope of bulk content against exposure. The saturation content is aa/NN, where NN = nn·ss·LL. If each ion sputters away YY metal atoms, the crossover u = 1 occurs when the ratio of ion flux to arriving metal flux is 1/(NN + YY).
-/

open Real

namespace SaturationOfTrappedProcessGasIn

/-- The depth profile xz = aa/(nn·ss·LL)·(1 − exp(−ss·Ji·z/vv)) satisfies the balance of trapping and release: vv times its derivative with respect to z equals the gain rate aa·Ji/(nn·LL) minus the loss rate ss·Ji·xz. -/
theorem depth_profile_satisfies_gain_loss_balance (z aa nn ss LL Ji vv xz : ℝ) (hz : 0 < z) (haa : 0 < aa) (hnn : 0 < nn) (hss : 0 < ss)
    (hLL : 0 < LL) (hJi : 0 < Ji) (hvv : 0 < vv)
    (exz : xz = aa / (nn * ss * LL) * (1 - exp ((-ss) * Ji * z / vv))) :
    vv * deriv (fun z ↦ aa / (nn * ss * LL) * (1 - exp ((-ss) * Ji * z / vv))) z = aa * Ji / (nn * LL) - ss * Ji * xz := by
  subst exz
  have hder : HasDerivAt (fun z ↦ aa / (nn * ss * LL) * (1 - exp ((-ss) * Ji * z / vv))) _ z :=
    ((((hasDerivAt_id' _).const_mul ((-ss) * Ji)).div_const vv).exp.const_sub 1).const_mul (aa / (nn * ss * LL))
  rw [hder.deriv]
  field_simp
  ring

/-- The bulk content xf = aa/(nn·ss·LL)·(1 − exp(−ss·Ji·LL/vv)) equals the gas implanted per deposited metal atom, aa·Ji/(nn·vv), times the retained fraction phiJ = (1 − exp(−uJ))/uJ. -/
theorem bulk_content_eq_implanted_times_retained_fraction (aa nn ss LL Ji vv uJ phiJ xf : ℝ) (haa : 0 < aa) (hnn : 0 < nn) (hss : 0 < ss)
    (hLL : 0 < LL) (hJi : 0 < Ji) (hvv : 0 < vv) (euJ : uJ = ss * Ji * LL / vv)
    (ephiJ : phiJ = (1 - exp (-uJ)) / uJ)
    (exf : xf = aa / (nn * ss * LL) * (1 - exp ((-ss) * Ji * LL / vv))) :
    xf = aa * Ji / (nn * vv) * phiJ := by
  subst exf ephiJ euJ
  field_simp

/-- For u > 0, the bulk content relative to saturation, 1 − exp(−u), has the logarithmic slope mu = u/(exp(u) − 1) with respect to the exposure u. -/
theorem log_slope_of_content_against_exposure (u mu : ℝ) (hu : 0 < u) (hne : exp u - 1 ≠ 0) (hne1 : 1 - exp (-u) ≠ 0)
    (emu : mu = u / (exp u - 1)) :
    u * deriv (fun u ↦ 1 - exp (-u)) u / (1 - exp (-u)) = mu := by
  subst emu
  have hder : HasDerivAt (fun u ↦ 1 - exp (-u)) _ u :=
    (hasDerivAt_id' _).fun_neg.exp.const_sub 1
  rw [hder.deriv]
  simp only [Real.exp_add, Real.exp_sub, Real.exp_neg]
  field_simp

/-- With the other parameters fixed, the logarithmic derivative of the bulk content xf with respect to the trapped fraction aa is 1. -/
theorem log_slope_in_trapped_fraction_eq_one (aa nn ss LL Ji vv xf : ℝ) (haa : 0 < aa) (hnn : 0 < nn) (hss : 0 < ss) (hLL : 0 < LL)
    (hJi : 0 < Ji) (hvv : 0 < vv) (hne : xf ≠ 0)
    (exf : xf = aa / (nn * ss * LL) * (1 - exp ((-ss) * Ji * LL / vv))) :
    aa * deriv (fun aa ↦ aa / (nn * ss * LL) * (1 - exp ((-ss) * Ji * LL / vv))) aa / xf = 1 := by
  subst exf
  have hder : HasDerivAt (fun aa ↦ aa / (nn * ss * LL) * (1 - exp ((-ss) * Ji * LL / vv))) _ aa :=
    ((hasDerivAt_id' _).div_const (nn * ss * LL)).mul_const (1 - exp ((-ss) * Ji * LL / vv))
  rw [hder.deriv]
  grind

/-- With the other parameters fixed, including the growth speed vv, the logarithmic derivative of the bulk content xf with respect to the metal density nn is −1. -/
theorem log_slope_in_metal_density_eq_neg_one (aa nn ss LL Ji vv xf : ℝ) (haa : 0 < aa) (hnn : 0 < nn) (hss : 0 < ss) (hLL : 0 < LL)
    (hJi : 0 < Ji) (hvv : 0 < vv) (hne : xf ≠ 0)
    (exf : xf = aa / (nn * ss * LL) * (1 - exp ((-ss) * Ji * LL / vv))) :
    nn * deriv (fun nn ↦ aa / (nn * ss * LL) * (1 - exp ((-ss) * Ji * LL / vv))) nn / xf = -1 := by
  subst exf
  have hder : HasDerivAt (fun nn ↦ aa / (nn * ss * LL) * (1 - exp ((-ss) * Ji * LL / vv))) _ nn :=
    ((hasDerivAt_const _ aa).fun_div (((hasDerivAt_id' _).mul_const ss).mul_const LL) (by positivity)).mul_const (1 - exp ((-ss) * Ji * LL / vv))
  rw [hder.deriv]
  grind

/-- The derivative of the crossover arrival ratio 1/(NN + YY) with respect to the sputter yield YY is −1/NN² at YY = 0. -/
theorem crossover_ratio_slope_at_zero_sputter_yield (NN : ℝ) (hNN : 0 < NN) (hne : NN + 0 ≠ 0) :
    deriv (fun YY ↦ 1 / (NN + YY)) 0 = (-1) / NN ^ 2 := by
  have hder : HasDerivAt (fun YY ↦ 1 / (NN + YY)) _ 0 :=
    (hasDerivAt_const _ 1).fun_div ((hasDerivAt_id' _).const_add NN) (by positivity)
  rw [hder.deriv]
  ring

end SaturationOfTrappedProcessGasIn
